import Mathlib

/-!
# Peripheral surface recombination and the gain of an npn transistor

Electrons diffuse, in low injection, through a uniformly doped npn transistor base of thickness W, with diffusion constant D. The base current supplies only weak volume recombination (lifetime taun) and recombination at the exposed surface beside the emitter (velocity sr). With r the emitter's perimeter-to-area ratio and sg = sr·W/D, the current gain β obeys

1/β = W²/(2·D·taun) + sg·Lₛ·r/(1 + Lₛ·r).

The effective length Lₛ is the width of a strip around the emitter that, at the emitter's excess electron density, would hold the exposed face's integrated density. For a long straight edge, L₀/(1 + sg) ≤ Lₛ ≤ L₀, where L₀ = (2 ln 2/π)·W is its limit as sr → 0. For small sg and L₀·r, 1/β ≈ W²/(2·D·taun) + sg·L₀·r. These relations are taken as given. L denotes Lₛ or L₀, as each comment specifies; log is the natural logarithm.
-/

open Real

namespace PeripheralSurfaceRecombinationAndTheGain

/-- With the effective length L = Lₛ held fixed, the surface term sr·W·L·r/(D·(1 + L·r)) of 1/β has derivative sr·L·W/D with respect to the perimeter-to-area ratio r at r = 0. -/
theorem surface_term_slope_at_zero_perimeter_to_area (W D L sr : ℝ) (hW : 0 < W) (hD : 0 < D) (hL : 0 < L) (hsr : 0 < sr)
    (hne : D * (1 + L * 0) ≠ 0) :
    deriv (fun r ↦ sr * W * L * r / (D * (1 + L * r))) 0 = sr * L * W / D := by
  have hder : HasDerivAt (fun r ↦ sr * W * L * r / (D * (1 + L * r))) _ 0 :=
    ((hasDerivAt_id' _).const_mul (sr * W * L)).fun_div ((((hasDerivAt_id' _).const_mul L).const_add 1).const_mul D) (by positivity)
  rw [hder.deriv]
  field_simp
  ring

/-- With L = L₀, the surface term sg·Lₛ·r/(1 + Lₛ·r) evaluated at the lower bound Lₛ = L/(1 + sg) equals sg·L·r/(1 + sg + L·r). -/
theorem surface_term_at_lower_bound_of_effective_length (L r sg : ℝ) (hL : 0 < L) (hr : 0 < r) (hsg : 0 < sg) :
    sg * (L / (1 + sg)) * r / (1 + L * r / (1 + sg)) = sg * L * r / (1 + sg + L * r) := by
  field_simp

/-- In the linear law for 1/β against the perimeter-to-area ratio, the slope (2 ln 2/π)·sr·W²/D divided by the intercept W²/(2·D·taun) equals (4 ln 2/π)·sr·taun, which contains neither the base thickness nor the diffusion constant. -/
theorem slope_to_intercept_ratio_of_linear_gain_law (W D sr taun : ℝ) (hW : 0 < W) (hD : 0 < D) (hsr : 0 < sr) (htaun : 0 < taun) :
    2 * log 2 / π * sr * W ^ 2 / D / (W ^ 2 / (2 * D * taun)) = 4 * log 2 / π * sr * taun := by
  field_simp
  ring

end PeripheralSurfaceRecombinationAndTheGain
